import Mathlib

/-!
# Gaussian variational estimates for the quartic oscillator

The oscillator H = p²/2 + w²x²/2 + gx⁴ (ħ = m = 1) has position x, harmonic frequency w and quartic coupling g. In harmonic states of trial frequency Om, the ground state has mean energy W₁ = Om/4 + w²/(4Om) + 3g/(4Om²), and the first excited state has mean energy U1. At the Om minimizing W₁, s = 6g/Om³ = 1 − w²/Om² is the quartic share of the trial stiffness, and Vs is the potential w²x²/2 + gx⁴ written with s and Om. There the Gaussian has energy W = (4 − s)Om/8 and energy variance σ² = s²Om²/24, and B = (5/2 − 3s/8)Om bounds the second even level from below. Temple's inequality bounds the relative error (W − E₀)/W, with E₀ the exact ground energy, by σ²/((B − W)W), whose closed form is rel. These expressions are taken as given.
-/

open Real

namespace GaussianVariationalEstimatesForTheQuartic

/-- The potential Vs = (1 − s)Om²x²/2 + sOm³x⁴/6 equals the trial harmonic potential Om²x²/2, plus the squared term (sOm³/6)(x² − 3/(2Om))², minus the constant 3sOm/8. -/
theorem potential_completed_square (x Om s Vs : ℝ) (hOm : 0 < Om) (hs : 0 < s)
    (eVs : Vs = (1 - s) * Om ^ 2 * x ^ 2 / 2 + s * Om ^ 3 * x ^ 4 / 6) :
    Vs = Om ^ 2 * x ^ 2 / 2 + s * Om ^ 3 / 6 * (x ^ 2 - 3 / (2 * Om)) ^ 2 - 3 * s * Om / 8 := by
  subst eVs
  field_simp
  ring

/-- For s > 0 and nonzero denominators, Temple's ratio σ²/((B − W)W), with the powers of Om cancelled, equals rel = 4s²/(3(8 − s)(4 − s)). -/
theorem temple_relative_bound_closed_form (s rel : ℝ) (hs : 0 < s) (hne : 3 * (8 - s) * (4 - s) ≠ 0)
    (hne1 : (5 / 2 - 3 * s / 8 - (4 - s) / 8) * ((4 - s) / 8) ≠ 0)
    (erel : rel = 4 * s ^ 2 / (3 * (8 - s) * (4 - s))) :
    s ^ 2 / 24 / ((5 / 2 - 3 * s / 8 - (4 - s) / 8) * ((4 - s) / 8)) = rel := by
  subst erel
  grind

/-- The trial energy of the first excited state, U1 = 3Om/4 + 3w²/(4Om) + 15g/(4Om²), is three times the ground-state trial energy W₁ with g replaced by 5g/3. -/
theorem excited_trial_energy_eq_three_times_ground_at_rescaled_coupling (Om w g U1 : ℝ) (hOm : 0 < Om) (hw : 0 < w) (hg : 0 < g)
    (eU1 : U1 = 3 * Om / 4 + 3 * w ^ 2 / (4 * Om) + 15 * g / (4 * Om ^ 2)) :
    U1 = 3 * (Om / 4 + w ^ 2 / (4 * Om) + 3 * (5 * g / 3) / (4 * Om ^ 2)) := by
  subst eU1
  ring

/-- At Om = w > 0, the choice of ordinary perturbation theory, the first-order energies of the first excited state and the ground state differ by w + 3g/w². -/
theorem ordinary_first_order_transition_frequency (w g : ℝ) (hw : 0 < w) (hg : 0 < g) :
    3 * w / 4 + 3 * w ^ 2 / (4 * w) + 15 * g / (4 * w ^ 2) - (w / 4 + w ^ 2 / (4 * w) + 3 * g / (4 * w ^ 2)) = w + 3 * g / w ^ 2 := by
  field_simp
  ring

end GaussianVariationalEstimatesForTheQuartic
